import Mathlib

/-!
# Minimising the residual kinetic energy of a pseudo-orbital at fixed norm

A radial pseudo-orbital matches an all-electron orbital at a core radius and has the same norm inside it. Its kinetic energy beyond a wavenumber cutoff is to be minimised. Expanding in orthonormal functions that preserve the matching conditions and diagonalise this residual energy gives E = E₀ + Σᵢ(2fᵢxᵢ + eᵢxᵢ²), with the norm constraint Σᵢxᵢ² = D. With a Lagrange multiplier λ ≠ eᵢ, stationarity of E − λ(Σᵢxᵢ² − D) gives xᵢ* = −fᵢ/(eᵢ − λ), and the constraint becomes S(λ) = Σᵢfᵢ²/(eᵢ − λ)² = D.

Each theorem concerns a single index i. The real variables are: ee, the eigenvalue eᵢ; ff, the coefficient fᵢ (half the coefficient of xᵢ in E); ll, the multiplier λ; xx, an arbitrary amplitude xᵢ; and yv, the stationary amplitude xᵢ*. Derivatives are taken with respect to λ at fixed eᵢ and fᵢ.
-/

open Real

namespace MinimisingTheResidualKineticEnergyOf

/-- For λ ≠ eᵢ, the term fᵢ²/(eᵢ − λ)² of the norm sum S(λ) has derivative 2fᵢ²/(eᵢ − λ)³ with respect to λ. -/
theorem deriv_norm_term_wrt_multiplier (ee ll ff : ℝ) (hne : (ee - ll) ^ 2 ≠ 0) (hne1 : (ee - ll) ^ 3 ≠ 0) :
    deriv (fun ll ↦ ff ^ 2 / (ee - ll) ^ 2) ll = 2 * ff ^ 2 / (ee - ll) ^ 3 := by
  have hder : HasDerivAt (fun ll ↦ ff ^ 2 / (ee - ll) ^ 2) _ ll :=
    (hasDerivAt_const _ (ff ^ 2)).fun_div (((hasDerivAt_id' _).const_sub ee).fun_pow 2) hne
  rw [hder.deriv]
  grind

/-- With fᵢ = −(eᵢ − λ)xᵢ*, the term 2fᵢ(xᵢ − xᵢ*) + (eᵢ − λ)(xᵢ² − (xᵢ*)²) of the energy difference between a point x and the stationary point x* of the same norm equals (eᵢ − λ)(xᵢ − xᵢ*)². -/
theorem energy_difference_term_eq_weighted_square (ee ll xx yv : ℝ) :
    2 * ((-(ee - ll)) * yv) * (xx - yv) + (ee - ll) * (xx ^ 2 - yv ^ 2) = (ee - ll) * (xx - yv) ^ 2 := by
  ring

/-- For λ ≠ eᵢ, the energy term 2fᵢxᵢ* + eᵢ(xᵢ*)² at the stationary amplitude xᵢ* = −fᵢ/(eᵢ − λ) has a λ-derivative equal to λ times that of the norm term (xᵢ*)² = fᵢ²/(eᵢ − λ)². -/
theorem deriv_energy_term_eq_multiplier_mul_deriv_norm_term (ee ll ff : ℝ) (hne : ee - ll ≠ 0) (hne1 : (ee - ll) ^ 2 ≠ 0) :
    deriv (fun ll ↦ (-2) * ff ^ 2 / (ee - ll) + ee * ff ^ 2 / (ee - ll) ^ 2) ll = ll * deriv (fun ll ↦ ff ^ 2 / (ee - ll) ^ 2) ll := by
  have hder1 : HasDerivAt (fun ll ↦ (-2) * ff ^ 2 / (ee - ll) + ee * ff ^ 2 / (ee - ll) ^ 2) _ ll :=
    ((hasDerivAt_const _ ((-2) * ff ^ 2)).fun_div ((hasDerivAt_id' _).const_sub ee) hne).fun_add ((hasDerivAt_const _ (ee * ff ^ 2)).fun_div (((hasDerivAt_id' _).const_sub ee).fun_pow 2) hne1)
  have hder2 : HasDerivAt (fun ll ↦ ff ^ 2 / (ee - ll) ^ 2) _ ll :=
    (hasDerivAt_const _ (ff ^ 2)).fun_div (((hasDerivAt_id' _).const_sub ee).fun_pow 2) hne1
  rw [hder1.deriv, hder2.deriv]
  field_simp
  ring

end MinimisingTheResidualKineticEnergyOf
